import Mathlib

/-!
# Multiphonon line shape of a defect: two-mode moments and the energy gap law

An electronic transition at a defect, such as an oxygen vacancy in HfO₂, is coupled to harmonic vibrations at zero temperature. Each mode has the same frequency in both electronic states, and its minimum is displaced between them. The electronic matrix element is constant.

For two independent modes, Sa and Sb are the Huang–Rhys factors and wa and wb the angular frequencies. The sums of Sω, Sω² and Sω³ over the modes are the mean, variance and third central moment of the energy given to the vibrations, in units of ħ, ħ² and ħ³.

For a single mode, ey is the zero-phonon energy E₀, which the phonons take up in a transition without light, wy is the phonon energy ħω, and ly = Sħω is the Huang–Rhys factor times the phonon energy. The line shape at E₀ is taken as the smooth envelope F = exp[−(E₀ ln(E₀/ly) − E₀ + ly)/wy]/√(2πE₀wy), Stirling's form for many phonons.
-/

open Real

namespace MultiphononLineShapeOfADefect

/-- For two modes, the mean times the third central moment of the vibrational energy, minus the square of its variance, equals Sa·Sb·wa·wb·(wa − wb)², in units of ħ⁴. -/
theorem two_mode_moment_product_sub_variance_sq (Sa Sb wa wb : ℝ) (hSa : 0 < Sa) (hSb : 0 < Sb) (hwa : 0 < wa) (hwb : 0 < wb) :
    (Sa * wa + Sb * wb) * (Sa * wa ^ 3 + Sb * wb ^ 3) - (Sa * wa ^ 2 + Sb * wb ^ 2) ^ 2 = Sa * Sb * wa * wb * (wa - wb) ^ 2 := by
  ring

/-- With ly and wy held fixed, the derivative of ln F with respect to the zero-phonon energy ey is −ln(ey/ly)/wy − 1/(2ey). -/
theorem deriv_log_envelope_wrt_zero_phonon_energy (ey ly wy : ℝ) (hey : 0 < ey) (hly : 0 < ly) (hwy : 0 < wy) :
    deriv (fun ey ↦ (-(ey * log (ey / ly) - ey + ly)) / wy - log (2 * π * ey * wy) / 2) ey = (-log (ey / ly)) / wy - 1 / (2 * ey) := by
  have hder : HasDerivAt (fun ey ↦ (-(ey * log (ey / ly) - ey + ly)) / wy - log (2 * π * ey * wy) / 2) _ ey :=
    (((((hasDerivAt_id' _).fun_mul (((hasDerivAt_id' _).div_const ly).log (by positivity))).fun_sub (hasDerivAt_id' _)).add_const ly).fun_neg.div_const wy).fun_sub (((((hasDerivAt_id' _).const_mul (2 * π)).mul_const wy).log (by positivity)).div_const 2)
  rw [hder.deriv]
  field_simp
  ring

end MultiphononLineShapeOfADefect
